import Mathlib

/-!
# Work of forming a spherical and a lens-shaped nucleus

A new phase, such as a silicide, nucleates from two reactants. It releases the Gibbs free energy g per volume, independent of size. Its interface has the isotropic energy s per area, the same towards both reactants. Elastic strain is neglected. Forming a sphere of radius r takes the work 4πr²s − 4πr³g/3, whose maximum, the nucleation barrier, lies at the critical radius 2s/g.

At the flat interface between the reactants, the nucleus is a symmetric lens of two spherical caps. Here r is their radius of curvature, and c = cos θ, with θ the angle between each cap and the plane, measured inside the nucleus. The lens has curved area 4πr²(1 − c) and volume 2πr³(2 − 3c + c³)/3. It removes the area πr²(1 − c²) of the flat interface, whose energy per area equals 2sc at the equilibrium angle.
-/

open Real

namespace WorkOfFormingASphericalAnd

/-- For positive g and s, the work of forming a spherical nucleus of radius 2s/g equals 16πs³/(3g²). -/
theorem sphere_work_at_critical_radius (g s : ℝ) (hg : 0 < g) (hs : 0 < s) :
    4 * π * (2 * s / g) ^ 2 * s - 4 * π * (2 * s / g) ^ 3 * g / 3 = 16 * π * s ^ 3 / (3 * g ^ 2) := by
  field_simp
  ring

/-- The work of forming a lens at the equilibrium angle is the energy of its two caps, minus the energy of the flat interface removed, minus the free energy released by its volume. For positive r, g, s and c, it equals (2 − 3c + c³)/2 times the work of forming a sphere of radius r. -/
theorem lens_work_eq_shape_factor_mul_sphere_work (r g s c : ℝ) (hr : 0 < r) (hg : 0 < g) (hs : 0 < s) (hc : 0 < c) :
    4 * π * r ^ 2 * s * (1 - c) - 2 * π * r ^ 2 * s * c * (1 - c ^ 2) - 2 * π * r ^ 3 * (2 - 3 * c + c ^ 3) * g / 3 = (2 - 3 * c + c ^ 3) / 2 * (4 * π * r ^ 2 * s - 4 * π * r ^ 3 * g / 3) := by
  ring

end WorkOfFormingASphericalAnd
